import Mathlib

/-!
# Folding a spectrum on both sides of zero for the MINRES residual bound

MINRES solves Ax = f for a Hermitian matrix A with eigenvalues in [−a, −b] ∪ [c, d]. Here b > 0 and c > 0 are the distances of the inner edges from zero. Both intervals have the same length Lw > 0, so the outer edges lie at distances a = b + Lw and d = c + Lw. Bounding the residual requires a polynomial that equals 1 at zero and is small on both intervals. It is built from a Chebyshev polynomial in the folding map

z(λ) = 1 − 2(λ + b)(λ − c)/(ad − bc),

where λ, written lam, is the eigenvalue variable. The theorems are algebraic identities about this map, with its denominator written as (b + Lw)(c + Lw) − bc and assumed nonzero. For a symmetric spectrum, b = c and a = d.
-/

open Real

namespace FoldingASpectrumOnBothSides

/-- For intervals of equal length, ad − bc equals (d + b)(d − c), the value of the parabola (λ + b)(λ − c) at the outer edge λ = d. -/
theorem folding_denominator_eq_parabola_at_outer_edge (b c Lw a d : ℝ) (hb : 0 < b) (hc : 0 < c) (hLw : 0 < Lw) (ea : a = b + Lw)
    (ed : d = c + Lw) :
    a * d - b * c = (d + b) * (d - c) := by
  subst ed ea
  ring

/-- The folding map sends the inner edge −b of the negative interval to +1. -/
theorem folding_map_at_negative_inner_edge_eq_one (b c Lw : ℝ) (hb : 0 < b) (hc : 0 < c) (hLw : 0 < Lw)
    (hne : (b + Lw) * (c + Lw) - b * c ≠ 0) :
    1 - 2 * ((-b) + b) * ((-b) - c) / ((b + Lw) * (c + Lw) - b * c) = 1 := by
  ring

/-- The folding map sends the inner edge c of the positive interval to +1. -/
theorem folding_map_at_positive_inner_edge_eq_one (b c Lw : ℝ) (hb : 0 < b) (hc : 0 < c) (hLw : 0 < Lw)
    (hne : (b + Lw) * (c + Lw) - b * c ≠ 0) :
    1 - 2 * (c + b) * (c - c) / ((b + Lw) * (c + Lw) - b * c) = 1 := by
  ring

/-- For intervals of equal length, the folding map sends the outer edge −a of the negative interval to −1. -/
theorem folding_map_at_negative_outer_edge_eq_neg_one (b c Lw a : ℝ) (hb : 0 < b) (hc : 0 < c) (hLw : 0 < Lw)
    (hne : (b + Lw) * (c + Lw) - b * c ≠ 0) (ea : a = b + Lw) :
    1 - 2 * ((-a) + b) * ((-a) - c) / ((b + Lw) * (c + Lw) - b * c) = -1 := by
  subst ea
  field_simp
  ring

/-- For intervals of equal length, the folding map sends the outer edge d of the positive interval to −1. -/
theorem folding_map_at_positive_outer_edge_eq_neg_one (b c Lw d : ℝ) (hb : 0 < b) (hc : 0 < c) (hLw : 0 < Lw)
    (hne : (b + Lw) * (c + Lw) - b * c ≠ 0) (ed : d = c + Lw) :
    1 - 2 * (d + b) * (d - c) / ((b + Lw) * (c + Lw) - b * c) = -1 := by
  subst ed
  grind

/-- The folding map sends the origin λ = 0 to (ad + bc)/(ad − bc). -/
theorem folding_map_value_at_origin (b c Lw a d : ℝ) (hb : 0 < b) (hc : 0 < c) (hLw : 0 < Lw)
    (hne : (b + Lw) * (c + Lw) - b * c ≠ 0) (hne1 : a * d - b * c ≠ 0) (ea : a = b + Lw)
    (ed : d = c + Lw) :
    1 - 2 * (0 + b) * (0 - c) / ((b + Lw) * (c + Lw) - b * c) = (a * d + b * c) / (a * d - b * c) := by
  subst ed ea
  field_simp
  ring

/-- For the symmetric spectral range [−d, −c] ∪ [c, d], the folding map reduces to z(λ) = (d² + c² − 2λ²)/(d² − c²). -/
theorem folding_map_for_symmetric_spectrum (c Lw lam d : ℝ) (hc : 0 < c) (hLw : 0 < Lw) (hne : (c + Lw) * (c + Lw) - c * c ≠ 0)
    (hne1 : d ^ 2 - c ^ 2 ≠ 0) (ed : d = c + Lw) :
    1 - 2 * (lam + c) * (lam - c) / ((c + Lw) * (c + Lw) - c * c) = (d ^ 2 + c ^ 2 - 2 * lam ^ 2) / (d ^ 2 - c ^ 2) := by
  subst ed
  field_simp
  ring

end FoldingASpectrumOnBothSides
